import Mathlib

/-!
# Activation energies and Arrhenius slope for electron capture by an oxide trap

An electron at the band edge of a semiconductor is captured by a trap in the adjoining oxide. Capture shifts the equilibrium positions of harmonic vibrations and leaves their frequencies unchanged; the vibrations are treated classically.

In the first and third theorems, u is the reorganisation energy, the energy needed to distort the initial equilibrium into the final one on the initial energy surface. The energy release rel is the initial minimum energy minus the final one. The activation energy for capture is taken as (u − rel)²/(4u).

In the second theorem, u is instead the activation energy for capture itself, and b is 1/(k_B T), with k_B the Boltzmann constant and T the temperature. The capture rate is taken as √b · exp(−b u), up to a constant factor independent of temperature.
-/

open Real

namespace ActivationEnergiesAndArrheniusSlopeFor

/-- The derivative of the activation energy for capture with respect to the energy release is −(u − rel)/(2u), at fixed reorganisation energy. -/
theorem deriv_capture_activation_energy_wrt_energy_release (u rel : ℝ) (hu : 0 < u) (hrel : 0 < rel) :
    deriv (fun rel ↦ (u - rel) ^ 2 / (4 * u)) rel = (-(u - rel)) / (2 * u) := by
  have hder : HasDerivAt (fun rel ↦ (u - rel) ^ 2 / (4 * u)) _ rel :=
    (((hasDerivAt_id' _).const_sub u).fun_pow 2).div_const (4 * u)
  rw [hder.deriv]
  ring

/-- The negative derivative of the logarithm of the capture rate with respect to 1/(k_B T) is the activation energy minus k_B T/2. -/
theorem arrhenius_slope_eq_activation_energy_sub_half_thermal_energy (u b : ℝ) (hu : 0 < u) (hb : 0 < b) :
    -deriv (fun b ↦ log (√b * exp ((-b) * u))) b = u - 1 / (2 * b) := by
  have hder : HasDerivAt (fun b ↦ log (√b * exp ((-b) * u))) _ b :=
    (((hasDerivAt_id' _).sqrt (by positivity)).fun_mul ((hasDerivAt_id' _).fun_neg.mul_const u).exp).log (by positivity)
  rw [hder.deriv]
  field_simp
  rw [Real.sq_sqrt (by positivity)]
  ring

/-- The activation energy for capture plus the energy release equals (u + rel)²/(4u). This sum is the activation energy for emission back to the band edge, measured from the final minimum. -/
theorem capture_activation_energy_add_energy_release (u rel : ℝ) (hu : 0 < u) (hrel : 0 < rel) :
    (u - rel) ^ 2 / (4 * u) + rel = (u + rel) ^ 2 / (4 * u) := by
  field_simp
  ring

end ActivationEnergiesAndArrheniusSlopeFor
